import Mathlib

/-!
# Slurry flow in a groove of a rotating platen: velocity profile and transit times

A viscous slurry flows slowly outward in a deep, narrow groove of a steadily rotating platen. It does not slip at the two side walls, which are a distance b apart. At distance y from the middle of the groove, the speed divided by its mean over the width is φ(y) = (3/2)(1 − 4y²/b²). The integral of φ from 0 to y is Φ(y) = (3/2)(y − 4y³/(3b²)).

Two transit times between the same two radii are compared. One groove is open and kept full by an even feed through its top; the other is closed by a lid, with equal pressures at the two radii. The ratio of the outer to the inner radius is x. The open groove's time minus the lidded groove's time is a positive factor, independent of x, times ln x − 2(x − 1)/(x + 1).
-/

open Real

namespace SlurryFlowInAGrooveOf

/-- At the wall, y = b/2, the expression for Φ(y) equals half the groove width. -/
theorem profile_integral_at_wall_eq_half_width (b : ℝ) (hb : 0 < b) :
    3 / 2 * (b / 2 - 4 * (b / 2) ^ 3 / (3 * b ^ 2)) = b / 2 := by
  field_simp
  ring

/-- For x > 0, the scaled difference between the open and lidded transit times, ln x − 2(x − 1)/(x + 1), has the derivative (x − 1)²/(x(x + 1)²) with respect to the radius ratio x. -/
theorem deriv_scaled_transit_time_difference (x : ℝ) (hx : 0 < x) :
    deriv (fun x ↦ log x - 2 * (x - 1) / (x + 1)) x = (x - 1) ^ 2 / (x * (x + 1) ^ 2) := by
  have hder : HasDerivAt (fun x ↦ log x - 2 * (x - 1) / (x + 1)) _ x :=
    ((hasDerivAt_id' _).log (by positivity)).fun_sub ((((hasDerivAt_id' _).sub_const 1).const_mul 2).fun_div ((hasDerivAt_id' _).add_const 1) (by positivity))
  rw [hder.deriv]
  field_simp
  ring

end SlurryFlowInAGrooveOf
